import Mathlib

/-!
# Moment of inertia of three collinear atoms in pair separations and Jacobi coordinates

Three atoms A, B, C, as in a collinear reaction A + BC → AB + C, are point masses ma, mb, mc > 0 at positions xa, xb, xc on a line. Ms is their total mass, Xs their centre of mass, and Iq = ma(xa − Xs)² + mb(xb − Xs)² + mc(xc − Xs)² their moment of inertia about it. The signed separations ra = xb − xc and rc = xa − xb are the BC and AB bond lengths when xa > xb > xc. The Jacobi coordinates of the arrangement A + BC are ra and Ra, the position of A measured from the centre of mass of BC. The reduced mass of the diatom BC is mbc = mb·mc/(mb + mc), and that of A relative to BC is mua = ma(1 − ma/Ms).
-/

open Real

namespace MomentOfInertiaOfThreeCollinear

/-- The moment of inertia of three collinear atoms about their centre of mass equals the sum, over the three pairs, of the product of the two masses and their squared separation, divided by the total mass. -/
theorem moment_of_inertia_eq_sum_over_pairs (ma mb mc xa xb xc Ms Xs Iq ra rc : ℝ) (hma : 0 < ma) (hmb : 0 < mb) (hmc : 0 < mc)
    (eMs : Ms = ma + mb + mc) (eXs : Xs = (ma * xa + mb * xb + mc * xc) / Ms)
    (eIq : Iq = ma * (xa - Xs) ^ 2 + mb * (xb - Xs) ^ 2 + mc * (xc - Xs) ^ 2)
    (era : ra = xb - xc) (erc : rc = xa - xb) :
    Iq = (ma * mb * rc ^ 2 + mb * mc * ra ^ 2 + ma * mc * (xa - xc) ^ 2) / Ms := by
  subst erc era eIq eXs eMs
  field_simp
  ring

/-- In the Jacobi coordinates of the collinear arrangement A + BC, the moment of inertia about the centre of mass is mua·Ra² + mbc·ra², with no cross term. Ra carries the atom–diatom reduced mass and ra the reduced mass of the diatom. -/
theorem moment_of_inertia_in_jacobi_coordinates (ma mb mc xa xb xc Ms Xs Iq Ra mbc mua ra : ℝ) (hma : 0 < ma) (hmb : 0 < mb)
    (hmc : 0 < mc) (eMs : Ms = ma + mb + mc) (eXs : Xs = (ma * xa + mb * xb + mc * xc) / Ms)
    (eIq : Iq = ma * (xa - Xs) ^ 2 + mb * (xb - Xs) ^ 2 + mc * (xc - Xs) ^ 2)
    (eRa : Ra = xa - (mb * xb + mc * xc) / (mb + mc)) (embc : mbc = mb * mc / (mb + mc))
    (emua : mua = ma * (1 - ma / Ms)) (era : ra = xb - xc) :
    Iq = mua * Ra ^ 2 + mbc * ra ^ 2 := by
  subst era emua embc eRa eIq eXs eMs
  field_simp
  ring

end MomentOfInertiaOfThreeCollinear
